import Mathlib

/-!
# Coulomb and exchange integrals of a hydrogenic 1s–2p pair

Two electrons, interacting through 1/r₁₂, occupy the fixed orbitals 1s = √(a³/π)·exp(−ar) and 2p = √(b⁵/π)·z·exp(−br), in atomic units. Here r is the distance from the nucleus, and a and b are positive orbital exponents; a hydrogenic pair with nuclear charge Z has a = Z and b = Z/2. Lowering b expands the 2p orbital.

The following results of integration are taken as given. Jppf, the Coulomb self-repulsion of the 2p density, is the sum of 93b/256 from its spherical part and 9b/320 from its quadrupolar (Legendre P₂) part. The electrostatic potential of the 1s density, counted as a unit positive charge, is V(r) = (1 − (1 + ar)·exp(−2ar))/r. The 1s–2p exchange integral is K = 28a³b⁵/(3(a + b)⁷), and Kf is its value at a and b. Derivatives of K are taken with respect to b at fixed a.
-/

open Real

namespace CoulombAndExchangeIntegralsOfA

/-- The spherical contribution 93b/256 and the quadrupolar contribution 9b/320 add up to the 2p self-repulsion 501b/1280. -/
theorem self_repulsion_2p_sum_of_parts (b Jppf : ℝ) (hb : 0 < b) (eJppf : Jppf = 93 * b / 256 + 9 * b / 320) :
    Jppf = 501 * b / (5 * 2 ^ 8) := by
  subst eJppf
  ring

/-- For r > 0, the derivative of r·V(r) with respect to r, where V is the potential of the 1s density, is a(1 + 2ar)·exp(−2ar). -/
theorem deriv_radius_times_1s_potential (r a : ℝ) (hr : 0 < r) (ha : 0 < a) :
    deriv (fun r ↦ r * ((1 - (1 + a * r) * exp ((-2) * a * r)) / r)) r = a * (1 + 2 * a * r) * exp ((-2) * a * r) := by
  have hder : HasDerivAt (fun r ↦ r * ((1 - (1 + a * r) * exp ((-2) * a * r)) / r)) _ r :=
    (hasDerivAt_id' _).fun_mul ((((((hasDerivAt_id' _).const_mul a).const_add 1).fun_mul ((hasDerivAt_id' _).const_mul ((-2) * a)).exp).const_sub 1).fun_div (hasDerivAt_id' _) (by positivity))
  rw [hder.deriv]
  field_simp
  ring

/-- At fixed 1s exponent a, the logarithmic slope (b/K)·∂K/∂b of the exchange integral with respect to the 2p exponent b is 5 − 7b/(a + b). -/
theorem exchange_log_slope_in_2p_exponent (a b Kf : ℝ) (ha : 0 < a) (hb : 0 < b)
    (eKf : Kf = 28 * a ^ 3 * b ^ 5 / (3 * (a + b) ^ 7)) :
    b * deriv (fun b ↦ 28 * a ^ 3 * b ^ 5 / (3 * (a + b) ^ 7)) b / Kf = 5 - 7 * b / (a + b) := by
  subst eKf
  have hder : HasDerivAt (fun b ↦ 28 * a ^ 3 * b ^ 5 / (3 * (a + b) ^ 7)) _ b :=
    (((hasDerivAt_id' _).fun_pow 5).const_mul (28 * a ^ 3)).fun_div ((((hasDerivAt_id' _).const_add a).fun_pow 7).const_mul 3) (by positivity)
  rw [hder.deriv]
  field_simp
  ring

/-- At the hydrogenic ratio of exponents, b = a/2, the logarithmic slope (b/K)·∂K/∂b of the exchange integral equals 8/3. -/
theorem exchange_log_slope_at_hydrogenic_ratio (a : ℝ) (ha : 0 < a) :
    a / 2 * deriv (fun b ↦ 28 * a ^ 3 * b ^ 5 / (3 * (a + b) ^ 7)) (a / 2) / (28 * a ^ 3 * (a / 2) ^ 5 / (3 * (a + a / 2) ^ 7)) = 8 / 3 := by
  have hder : HasDerivAt (fun b ↦ 28 * a ^ 3 * b ^ 5 / (3 * (a + b) ^ 7)) _ (a / 2) :=
    (((hasDerivAt_id' _).fun_pow 5).const_mul (28 * a ^ 3)).fun_div ((((hasDerivAt_id' _).const_add a).fun_pow 7).const_mul 3) (by positivity)
  rw [hder.deriv]
  field_simp
  ring

end CoulombAndExchangeIntegralsOfA
